import Mathlib

/-!
# Curvature correction to the growth of a grain in nanotwinned copper

Copper is modelled as regular hexagonal columns of flat-to-flat width w, crossed by twin boundaries a distance sp apart. The free energies per area are et for twin boundaries and en for column boundaries; junction lines are neglected. A defect-free spherical grain of radius R grows by removing both, releasing on average P = et/sp + 2·en/w per volume. Its own boundary is assumed to cost en per area too. Keeping its shape, it grows at dR/dt = M·P·(1 − q/R), where M is a constant mobility and q = 2·en/P is the critical radius, at which the net pressure vanishes. For q < r1 < r2, the time to grow from radius r1 to radius r2, multiplied by M·P, is r2 − r1 + q·log((r2 − q)/(r1 − q)), with log the natural logarithm.
-/

open Real

namespace CurvatureCorrectionToTheGrowthOf

/-- For positive column width, twin spacing and boundary energies, the critical radius 2·en/(et/sp + 2·en/w) equals the column width w divided by 1 + et·w/(2·en·sp). -/
theorem critical_radius_in_terms_of_column_width (w sp en et : ℝ) (hw : 0 < w) (hsp : 0 < sp) (hen : 0 < en) (het : 0 < et) :
    2 * en / (et / sp + 2 * en / w) = w / (1 + et * w / (2 * en * sp)) := by
  field_simp
  ring

/-- For positive radii r1 and r2, the scaled growth time r2 − r1 + q·log((r2 − q)/(r1 − q)) has derivative log(r2/r1) with respect to the critical radius q at q = 0. -/
theorem scaled_growth_time_deriv_at_zero_critical_radius (r1 r2 : ℝ) (hr1 : 0 < r1) (hr2 : 0 < r2) (hne : r1 - 0 ≠ 0) :
    deriv (fun q ↦ r2 - r1 + q * log ((r2 - q) / (r1 - q))) 0 = log (r2 / r1) := by
  have hder : HasDerivAt (fun q ↦ r2 - r1 + q * log ((r2 - q) / (r1 - q))) _ 0 :=
    ((hasDerivAt_id' _).fun_mul ((((hasDerivAt_id' _).const_sub r2).fun_div ((hasDerivAt_id' _).const_sub r1) (by positivity)).log (by positivity))).const_add (r2 - r1)
  rw [hder.deriv]
  ring

end CurvatureCorrectionToTheGrowthOf
